import Mathlib

/-!
# Pitch walk in spacer-defined fins

Mandrels of width Ms, centred at n·Ps, get a vertical spacer of width Ss on each wall; fins copy the spacers. Lcen, Rcen are mandrel n's left and right fin centres. The core pitch pcore spans a mandrel, the gap pitch pgap the following gap, both centre to centre; walk = pcore − pgap.

With local errors, mandrels 0 and 1 have shifts xa, xb, extra widths ma, mb and extra left-spacer widths la, lb; ra is mandrel 0's extra right-spacer width. Lfirst, Rfirst are mandrel 0's fin centres, Lnext mandrel 1's left one, walkloc the resulting walk.

Errors are independent; sa, sb, sx are standard deviations (die-to-die or local, as stated) of mandrel width, spacer width and mandrel position. In the last theorem, sb is instead the nominal spacer width, u, v are die-wide mandrel and spacer width errors, and −kk·u corrects the spacer target.
-/

open Real

namespace PitchWalkInSpacerDefinedFins

/-- The core pitch is the mandrel width plus one spacer width. -/
theorem core_pitch_eq_mandrel_plus_spacer (Ps Ms Ss n Lcen Rcen pcore : ℝ) (hPs : 0 < Ps) (hMs : 0 < Ms) (hSs : 0 < Ss)
    (hn : 0 < n) (eLcen : Lcen = n * Ps - (Ms + Ss) / 2)
    (eRcen : Rcen = n * Ps + (Ms + Ss) / 2) (epcore : pcore = Rcen - Lcen) :
    pcore = Ms + Ss := by
  subst epcore eRcen eLcen
  ring

/-- The gap pitch, from the right fin of one mandrel to the left fin of the next, is the mandrel pitch minus the mandrel width and one spacer width. -/
theorem gap_pitch_eq_period_minus_mandrel_and_spacer (Ps Ms Ss n Rcen pgap : ℝ) (hPs : 0 < Ps) (hMs : 0 < Ms) (hSs : 0 < Ss) (hn : 0 < n)
    (eRcen : Rcen = n * Ps + (Ms + Ss) / 2)
    (epgap : pgap = (n + 1) * Ps - (Ms + Ss) / 2 - Rcen) :
    pgap = Ps - Ms - Ss := by
  subst epgap eRcen
  ring

/-- The pitch walk is twice the sum of the mandrel and spacer widths, minus the mandrel pitch. -/
theorem pitch_walk_from_widths (Ps Ms Ss n Lcen Rcen pcore pgap walk : ℝ) (hPs : 0 < Ps) (hMs : 0 < Ms) (hSs : 0 < Ss)
    (hn : 0 < n) (eLcen : Lcen = n * Ps - (Ms + Ss) / 2)
    (eRcen : Rcen = n * Ps + (Ms + Ss) / 2) (epcore : pcore = Rcen - Lcen)
    (epgap : pgap = (n + 1) * Ps - (Ms + Ss) / 2 - Rcen) (ewalk : walk = pcore - pgap) :
    walk = 2 * (Ms + Ss) - Ps := by
  subst ewalk epgap epcore eRcen eLcen
  ring

/-- The core and gap pitches add up to the mandrel pitch, whatever the mandrel and spacer widths. -/
theorem core_and_gap_pitch_sum_to_period (Ps Ms Ss n Lcen Rcen pcore pgap : ℝ) (hPs : 0 < Ps) (hMs : 0 < Ms) (hSs : 0 < Ss)
    (hn : 0 < n) (eLcen : Lcen = n * Ps - (Ms + Ss) / 2)
    (eRcen : Rcen = n * Ps + (Ms + Ss) / 2) (epcore : pcore = Rcen - Lcen)
    (epgap : pgap = (n + 1) * Ps - (Ms + Ss) / 2 - Rcen) :
    pcore + pgap = Ps := by
  subst epgap epcore eRcen eLcen
  ring

/-- The right fin is displaced from its nominal position n·Ps + Ps/4 by a quarter of the pitch walk. -/
theorem right_fin_shift_eq_quarter_walk (Ps Ms Ss n Rcen Lcen pcore pgap walk : ℝ) (hPs : 0 < Ps) (hMs : 0 < Ms) (hSs : 0 < Ss)
    (hn : 0 < n) (eRcen : Rcen = n * Ps + (Ms + Ss) / 2)
    (eLcen : Lcen = n * Ps - (Ms + Ss) / 2) (epcore : pcore = Rcen - Lcen)
    (epgap : pgap = (n + 1) * Ps - (Ms + Ss) / 2 - Rcen) (ewalk : walk = pcore - pgap) :
    Rcen - (n * Ps + Ps / 4) = walk / 4 := by
  subst ewalk epgap epcore eLcen eRcen
  ring

/-- The left fin is displaced from its nominal position n·Ps − Ps/4 by minus a quarter of the pitch walk. -/
theorem left_fin_shift_eq_neg_quarter_walk (Ps Ms Ss n Lcen Rcen pcore pgap walk : ℝ) (hPs : 0 < Ps) (hMs : 0 < Ms) (hSs : 0 < Ss)
    (hn : 0 < n) (eLcen : Lcen = n * Ps - (Ms + Ss) / 2)
    (eRcen : Rcen = n * Ps + (Ms + Ss) / 2) (epcore : pcore = Rcen - Lcen)
    (epgap : pgap = (n + 1) * Ps - (Ms + Ss) / 2 - Rcen) (ewalk : walk = pcore - pgap) :
    Lcen - (n * Ps - Ps / 4) = (-walk) / 4 := by
  subst ewalk epgap epcore eRcen eLcen
  ring

/-- The open space in the core minus that in the gap, each taken as its pitch less one fin width, equals Ms − (Ps − Ms − 2·Ss). -/
theorem open_space_difference_from_widths (Ps Ms Ss n Lcen Rcen pcore pgap : ℝ) (hPs : 0 < Ps) (hMs : 0 < Ms) (hSs : 0 < Ss)
    (hn : 0 < n) (eLcen : Lcen = n * Ps - (Ms + Ss) / 2)
    (eRcen : Rcen = n * Ps + (Ms + Ss) / 2) (epcore : pcore = Rcen - Lcen)
    (epgap : pgap = (n + 1) * Ps - (Ms + Ss) / 2 - Rcen) :
    pcore - Ss - (pgap - Ss) = Ms - (Ps - Ms - 2 * Ss) := by
  subst epgap epcore eRcen eLcen
  ring

/-- The open space Ms in the core minus the open space Ps − Ms − 2·Ss in the gap equals the pitch walk. -/
theorem open_space_difference_eq_walk (Ps Ms Ss n Lcen Rcen pcore pgap walk : ℝ) (hPs : 0 < Ps) (hMs : 0 < Ms) (hSs : 0 < Ss)
    (hn : 0 < n) (eLcen : Lcen = n * Ps - (Ms + Ss) / 2)
    (eRcen : Rcen = n * Ps + (Ms + Ss) / 2) (epcore : pcore = Rcen - Lcen)
    (epgap : pgap = (n + 1) * Ps - (Ms + Ss) / 2 - Rcen) (ewalk : walk = pcore - pgap) :
    Ms - (Ps - Ms - 2 * Ss) = walk := by
  subst ewalk epgap epcore eRcen eLcen
  ring

/-- The squared derivatives of the gap's open space with respect to the mandrel width and the spacer width, weighted by the die-to-die variances sa² and sb², add up to sa² + 4·sb². -/
theorem gap_open_space_error_propagation (Ps Ms Ss sa sb n : ℝ) (hPs : 0 < Ps) (hMs : 0 < Ms) (hSs : 0 < Ss) (hsa : 0 < sa)
    (hsb : 0 < sb) (hn : 0 < n) :
    (deriv (fun Ms ↦ (n + 1) * Ps - (Ms + Ss) / 2 - (n * Ps + (Ms + Ss) / 2) - Ss) Ms) ^ 2 * sa ^ 2 + (deriv (fun Ss ↦ (n + 1) * Ps - (Ms + Ss) / 2 - (n * Ps + (Ms + Ss) / 2) - Ss) Ss) ^ 2 * sb ^ 2 = sa ^ 2 + 4 * sb ^ 2 := by
  have hder1 : HasDerivAt (fun Ms ↦ (n + 1) * Ps - (Ms + Ss) / 2 - (n * Ps + (Ms + Ss) / 2) - Ss) _ Ms :=
    (((((hasDerivAt_id' _).add_const Ss).div_const 2).const_sub ((n + 1) * Ps)).fun_sub ((((hasDerivAt_id' _).add_const Ss).div_const 2).const_add (n * Ps))).sub_const Ss
  have hder2 : HasDerivAt (fun Ss ↦ (n + 1) * Ps - (Ms + Ss) / 2 - (n * Ps + (Ms + Ss) / 2) - Ss) _ Ss :=
    (((((hasDerivAt_id' _).const_add Ms).div_const 2).const_sub ((n + 1) * Ps)).fun_sub ((((hasDerivAt_id' _).const_add Ms).div_const 2).const_add (n * Ps))).fun_sub (hasDerivAt_id' _)
  rw [hder1.deriv, hder2.deriv]
  ring

/-- With local errors, the walk of one pair of adjacent pitches is 2(Ms + Ss) − Ps plus the position term xa − xb, the mandrel width term (3·ma + mb)/2 and the spacer width term (la + 2·ra + lb)/2. -/
theorem pitch_walk_with_local_errors (Ps Ms Ss xa xb ma mb la lb ra Lfirst Lnext Rfirst walkloc : ℝ) (hPs : 0 < Ps)
    (hMs : 0 < Ms) (hSs : 0 < Ss) (eLfirst : Lfirst = xa - (Ms + ma) / 2 - (Ss + la) / 2)
    (eLnext : Lnext = Ps + xb - (Ms + mb) / 2 - (Ss + lb) / 2)
    (eRfirst : Rfirst = xa + (Ms + ma) / 2 + (Ss + ra) / 2)
    (ewalkloc : walkloc = Rfirst - Lfirst - (Lnext - Rfirst)) :
    walkloc = 2 * (Ms + Ss) - Ps + (xa - xb) + (3 * ma + mb) / 2 + (la + 2 * ra + lb) / 2 := by
  subst ewalkloc eRfirst eLnext eLfirst
  ring

/-- With sa, sb, sx the local standard deviations, the expression [2·sx² + (4N − 3/2)·sa² + (2N − 1/2)·sb²]/N² for the local variance of the mean walk over N periods reduces at N = 1 to the single-pair expression 2·sx² + (5/2)·sa² + (3/2)·sb². -/
theorem local_variance_expression_at_one_period (sa sb sx : ℝ) (hsa : 0 < sa) (hsb : 0 < sb) (hsx : 0 < sx) :
    (2 * sx ^ 2 + (4 * 1 - 3 / 2) * sa ^ 2 + (2 * 1 - 1 / 2) * sb ^ 2) / 1 ^ 2 = 2 * sx ^ 2 + 5 / 2 * sa ^ 2 + 3 / 2 * sb ^ 2 := by
  ring

/-- For the mandrel width Ps/2 − sb + u and the corrected spacer width sb − kk·u + v, where sb is the nominal spacer width, the core pitch minus the gap pitch is 2((1 − kk)·u + v). -/
theorem pitch_walk_with_spacer_correction (Ps sb u v kk n : ℝ) (hPs : 0 < Ps) (hsb : 0 < sb) (hn : 0 < n) :
    n * Ps + (Ps / 2 - sb + u + (sb - kk * u + v)) / 2 - (n * Ps - (Ps / 2 - sb + u + (sb - kk * u + v)) / 2) - ((n + 1) * Ps - (Ps / 2 - sb + u + (sb - kk * u + v)) / 2 - (n * Ps + (Ps / 2 - sb + u + (sb - kk * u + v)) / 2)) = 2 * ((1 - kk) * u + v) := by
  ring

end PitchWalkInSpacerDefinedFins
